import Mathlib

/-!
# True yield and escape fraction from an imperfect pass/fail test

RF power amplifiers are good if their saturated output power reaches a specification limit, and bad otherwise. An imperfect test accepts or rejects each one. The probability that a good part is rejected is p, and the probability that a bad part is accepted is q. Both apply to the population being tested, and 1 − p − q is not zero.

Y is the true yield, the fraction of good parts in the population. mdef is the measured yield, the probability that a part is accepted, expressed through Y, p and q. m is the measured yield taken as an independent input. Yf is the true yield calculated from m, p and q, and Ef is the escape fraction calculated from them, the fraction of bad parts among the accepted ones.
-/

open Real

namespace TrueYieldAndEscapeFractionFrom

/-- If the measured yield is the sum of the accepted good and accepted bad fractions, (1 − p)Y + q(1 − Y), then subtracting q from it and dividing by 1 − p − q gives the true yield. -/
theorem true_yield_from_measured_yield (Y p q mdef : ℝ) (hY : 0 < Y) (hp : 0 < p) (hq : 0 < q) (hne : 1 - p - q ≠ 0)
    (emdef : mdef = (1 - p) * Y + q * (1 - Y)) :
    (mdef - q) / (1 - p - q) = Y := by
  subst emdef
  field_simp
  ring

/-- The calculated true yield differs from the measured yield m by ((p + q)m − q)/(1 − p − q). -/
theorem true_yield_sub_measured_yield (p q m Yf : ℝ) (hp : 0 < p) (hq : 0 < q) (hm : 0 < m) (hne : 1 - p - q ≠ 0)
    (eYf : Yf = (m - q) / (1 - p - q)) :
    Yf - m = ((p + q) * m - q) / (1 - p - q) := by
  subst eYf
  field_simp
  ring

/-- The escape fraction q(1 − Yf)/m, expressed through the measured yield and the two error probabilities alone, is q(1 − p − m)/(m(1 − p − q)). -/
theorem escape_fraction_from_measured_yield (p q m Yf Ef : ℝ) (hp : 0 < p) (hq : 0 < q) (hm : 0 < m) (hne : 1 - p - q ≠ 0)
    (hne1 : m * (1 - p - q) ≠ 0) (eYf : Yf = (m - q) / (1 - p - q))
    (eEf : Ef = q * (1 - Yf) / m) :
    Ef = q * (1 - p - m) / (m * (1 - p - q)) := by
  subst eEf eYf
  field_simp
  ring

/-- The derivative of the calculated true yield with respect to p, at fixed m and q, is Yf/(1 − p − q). -/
theorem deriv_true_yield_wrt_overkill_probability (p q m Yf : ℝ) (hp : 0 < p) (hq : 0 < q) (hm : 0 < m) (hne : 1 - p - q ≠ 0)
    (eYf : Yf = (m - q) / (1 - p - q)) :
    deriv (fun p ↦ (m - q) / (1 - p - q)) p = Yf / (1 - p - q) := by
  subst eYf
  have hder : HasDerivAt (fun p ↦ (m - q) / (1 - p - q)) _ p :=
    (hasDerivAt_const _ (m - q)).fun_div (((hasDerivAt_id' _).const_sub 1).sub_const q) hne
  rw [hder.deriv]
  field_simp
  ring

/-- The derivative of the calculated true yield with respect to q, at fixed m and p, is −(1 − Yf)/(1 − p − q). -/
theorem deriv_true_yield_wrt_miss_probability (p q m Yf : ℝ) (hp : 0 < p) (hq : 0 < q) (hm : 0 < m) (hne : 1 - p - q ≠ 0)
    (eYf : Yf = (m - q) / (1 - p - q)) :
    deriv (fun q ↦ (m - q) / (1 - p - q)) q = (-(1 - Yf)) / (1 - p - q) := by
  subst eYf
  have hder : HasDerivAt (fun q ↦ (m - q) / (1 - p - q)) _ q :=
    ((hasDerivAt_id' _).const_sub m).fun_div ((hasDerivAt_id' _).const_sub (1 - p)) hne
  rw [hder.deriv]
  field_simp
  ring

/-- The derivative of the escape fraction with respect to the measured yield m, at fixed p and q, is −q(1 − p)/(m²(1 − p − q)). -/
theorem deriv_escape_fraction_wrt_measured_yield (p q m : ℝ) (hp : 0 < p) (hq : 0 < q) (hm : 0 < m) (hne : 1 - p - q ≠ 0)
    (hne1 : m ^ 2 * (1 - p - q) ≠ 0) :
    deriv (fun m ↦ q * (1 - (m - q) / (1 - p - q)) / m) m = (-q) * (1 - p) / (m ^ 2 * (1 - p - q)) := by
  have hder : HasDerivAt (fun m ↦ q * (1 - (m - q) / (1 - p - q)) / m) _ m :=
    (((((hasDerivAt_id' _).sub_const q).div_const (1 - p - q)).const_sub 1).const_mul q).fun_div (hasDerivAt_id' _) (by positivity)
  rw [hder.deriv]
  field_simp
  ring

/-- The derivative of the escape fraction with respect to p, at fixed m and q, is −q Yf/(m(1 − p − q)). -/
theorem deriv_escape_fraction_wrt_overkill_probability (p q m Yf : ℝ) (hp : 0 < p) (hq : 0 < q) (hm : 0 < m) (hne : 1 - p - q ≠ 0)
    (hne1 : m * (1 - p - q) ≠ 0) (eYf : Yf = (m - q) / (1 - p - q)) :
    deriv (fun p ↦ q * (1 - (m - q) / (1 - p - q)) / m) p = (-q) * Yf / (m * (1 - p - q)) := by
  subst eYf
  have hder : HasDerivAt (fun p ↦ q * (1 - (m - q) / (1 - p - q)) / m) _ p :=
    ((((hasDerivAt_const _ (m - q)).fun_div (((hasDerivAt_id' _).const_sub 1).sub_const q) hne).const_sub 1).const_mul q).div_const m
  rw [hder.deriv]
  field_simp
  ring

/-- The derivative of the escape fraction with respect to q, at fixed m and p, is (1 − p)(1 − Yf)/(m(1 − p − q)). -/
theorem deriv_escape_fraction_wrt_miss_probability (p q m Yf : ℝ) (hp : 0 < p) (hq : 0 < q) (hm : 0 < m) (hne : 1 - p - q ≠ 0)
    (hne1 : m * (1 - p - q) ≠ 0) (eYf : Yf = (m - q) / (1 - p - q)) :
    deriv (fun q ↦ q * (1 - (m - q) / (1 - p - q)) / m) q = (1 - p) * (1 - Yf) / (m * (1 - p - q)) := by
  subst eYf
  have hder : HasDerivAt (fun q ↦ q * (1 - (m - q) / (1 - p - q)) / m) _ q :=
    ((hasDerivAt_id' _).fun_mul ((((hasDerivAt_id' _).const_sub m).fun_div ((hasDerivAt_id' _).const_sub (1 - p)) hne).const_sub 1)).div_const m
  rw [hder.deriv]
  field_simp
  ring

end TrueYieldAndEscapeFractionFrom
